import Mathlib

/-!
# Reactant depletion in a channel and SiGe composition on a spinning wafer

Gas flows steadily with uniform velocity uu through a channel of height HH. A dilute reactant, with number density c uniform over each cross-section and no axial diffusion, is consumed on the floor at kk·c per unit area and time. The reactive floor begins at x = 0, where c = cc; x is the distance downstream. The steady balance is uu·HH·dc/dx = −kk·c.

A wafer flush in the floor spins without disturbing the flow. Two reactants deplete independently and deposit silicon and germanium; atoms stay where deposited. Growth rates are averaged over whole turns. Here yy is the germanium atom fraction at the wafer centre, and e1 (silicon) and e2 (germanium) are the relative excesses of the averaged growth rate at the edge over that at the centre. In units of the total centre rate, the edge rates are (1 − yy)(1 + e1) and yy(1 + e2).
-/

open Real

namespace ReactantDepletionInAChannelAnd

/-- For positive parameters and x > 0, the number density c(x) = cc·exp(−x/l), with depletion length l = uu·HH/kk, satisfies the steady balance uu·HH·dc/dx = −kk·c. -/
theorem exponential_profile_satisfies_reactant_balance (x kk uu HH cc : ℝ) (hx : 0 < x) (hkk : 0 < kk) (huu : 0 < uu) (hHH : 0 < HH)
    (hcc : 0 < cc) :
    uu * HH * deriv (fun x ↦ cc * exp ((-x) / (uu * HH / kk))) x = (-kk) * cc * exp ((-x) / (uu * HH / kk)) := by
  have hder : HasDerivAt (fun x ↦ cc * exp ((-x) / (uu * HH / kk))) _ x :=
    ((hasDerivAt_id' _).fun_neg.div_const (uu * HH / kk)).exp.const_mul cc
  rw [hder.deriv]
  field_simp

/-- The germanium fraction at the edge, yy(1 + e2)/[(1 − yy)(1 + e1) + yy(1 + e2)], minus the centre fraction yy equals yy(1 − yy)(e2 − e1)/[1 + (1 − yy)·e1 + yy·e2], for positive e1, e2 and yy and nonzero denominators. -/
theorem edge_minus_centre_germanium_fraction (e1 e2 yy : ℝ) (he1 : 0 < e1) (he2 : 0 < e2) (hyy : 0 < yy)
    (hne : (1 - yy) * (1 + e1) + yy * (1 + e2) ≠ 0) (hne1 : 1 + (1 - yy) * e1 + yy * e2 ≠ 0) :
    yy * (1 + e2) / ((1 - yy) * (1 + e1) + yy * (1 + e2)) - yy = yy * (1 - yy) * (e2 - e1) / (1 + (1 - yy) * e1 + yy * e2) := by
  field_simp
  ring

end ReactantDepletionInAChannelAnd
